import Mathlib

/-!
# Equivalent hold time of a linear temperature ramp in oxide growth

An oxide grows while its temperature T rises at a constant rate b to the peak T_p. The growth rate is K(T) times a function of thickness, with K = K_∞ exp(−E/(kT)) and constant K_∞ and E. The equivalent time θ is the hold at T that gives the same integral of K over time as the ramp so far.

With τ = kT_p²/(Eb), z is the time before the peak divided by τ/10. Further, q = kT_p/E, y = ln(K(T_p)/K(T)) and w = qy. The temperature T itself is x, a is E/k, and p = kT/E. The reduced equivalent time g = θEb/(kT²) obeys p²g′ + (1 + 2p)g = 1, with the prime for d/dp.
-/

open Real

namespace EquivalentHoldTimeOfALinear

/-- With T/T_p = 1 − qz/10, the exponent (T_p/T − 1)/q equals (z/10)/(1 − qz/10). -/
theorem arrhenius_exponent_from_time_before_peak (z q : ℝ) (hz : 0 < z) (hq : 0 < q) (hne : 1 - q * z / 10 ≠ 0) :
    (1 / (1 - q * z / 10) - 1) / q = z / 10 / (1 - q * z / 10) := by
  grind

/-- The time before the peak in units of τ, written as y/(1 + qy), has the derivative 1/(1 + qy)² with respect to y. -/
theorem deriv_time_before_peak_wrt_log_coefficient_ratio (y q : ℝ) (hy : 0 < y) (hq : 0 < q) :
    deriv (fun y ↦ y / (1 + q * y)) y = 1 / (1 + q * y) ^ 2 := by
  have hder : HasDerivAt (fun y ↦ y / (1 + q * y)) _ y :=
    (hasDerivAt_id' _).fun_div (((hasDerivAt_id' _).const_mul q).const_add 1) (by positivity)
  rw [hder.deriv]
  ring

/-- The first-order approximation 1 − 2w of the factor 1/(1 + w)², multiplied by (1 + w)², gives 1 − 3w² − 2w³. -/
theorem first_order_approximant_mul_one_add_sq (w : ℝ) (hw : 0 < w) :
    (1 + w) ^ 2 * (1 - 2 * w) = 1 - 3 * w ^ 2 - 2 * w ^ 3 := by
  ring

/-- The second-order approximation 1 − 2w + 3w² of the factor 1/(1 + w)², multiplied by (1 + w)², gives 1 + 4w³ + 3w⁴. -/
theorem second_order_approximant_mul_one_add_sq (w : ℝ) (hw : 0 < w) :
    (1 + w) ^ 2 * (1 - 2 * w + 3 * w ^ 2) = 1 + 4 * w ^ 3 + 3 * w ^ 4 := by
  ring

/-- The derivative of the Arrhenius factor exp(−a/x) with respect to the temperature x, divided by the factor itself, is a/x². -/
theorem relative_temperature_derivative_of_arrhenius_factor (x a : ℝ) (hx : 0 < x) (ha : 0 < a) :
    deriv (fun x ↦ exp ((-a) / x)) x / exp ((-a) / x) = a / x ^ 2 := by
  have hder : HasDerivAt (fun x ↦ exp ((-a) / x)) _ x :=
    ((hasDerivAt_const _ (-a)).fun_div (hasDerivAt_id' _) (by positivity)).exp
  rw [hder.deriv]
  field_simp
  ring

/-- The trial function 1 − 2p, inserted for g in the equation for the reduced equivalent time, leaves the residual 1 − (1 + 2p)g − p²g′ = 6p². -/
theorem residual_of_first_order_trial_function (p : ℝ) (hp : 0 < p) :
    1 - (1 + 2 * p) * (1 - 2 * p) - p ^ 2 * deriv (fun p ↦ 1 - 2 * p) p = 6 * p ^ 2 := by
  have hder : HasDerivAt (fun p ↦ 1 - 2 * p) _ p :=
    ((hasDerivAt_id' _).const_mul 2).const_sub 1
  rw [hder.deriv]
  ring

/-- The function exp(1/p)/p² solves the homogeneous equation p²H′ = −(1 + 2p)H that belongs to the equation for the reduced equivalent time. -/
theorem homogeneous_solution_of_reduced_time_equation (p : ℝ) (hp : 0 < p) :
    p ^ 2 * deriv (fun p ↦ exp (1 / p) / p ^ 2) p = (-(1 + 2 * p)) * exp (1 / p) / p ^ 2 := by
  have hder : HasDerivAt (fun p ↦ exp (1 / p) / p ^ 2) _ p :=
    ((hasDerivAt_const _ 1).fun_div (hasDerivAt_id' _) (by positivity)).exp.fun_div ((hasDerivAt_id' _).fun_pow 2) (by positivity)
  rw [hder.deriv]
  field_simp
  ring

end EquivalentHoldTimeOfALinear
